import Mathlib

/-!
# Charge transition levels and electron transfer at a point defect

A point defect exchanges electrons with a reservoir. E1 and E2 are the total energies of the defect cell in two charge states, and EVs is the valence band edge. For charges +1 and 0, s12 is the transition level, measured from EVs, and sh is a shift of all electron energies. In general the charges are q1 and q2, with na and nb added atoms of one element of chemical potential m; lev is a Fermi level measured from EVs.

For electron capture from +1 to 0, the lattice follows one classical coordinate with force constant kap in both states. Its energy minimum lies at 0 in the positive state and at d in the neutral one. D is the relaxed neutral energy minus the relaxed positive energy minus the energy of the reservoir electron, taken as positive. Further, ls = kap·d²/2, xs = (ls + D)/(kap·d), and th is kT.
-/

open Real

namespace ChargeTransitionLevelsAndElectronTransfer

/-- If the potential reference shifts all electron energies by sh, the total energy of the +1 state changes by −sh and the valence band edge by +sh. The transition level between +1 and 0 keeps its value s12. -/
theorem transition_level_invariant_under_reference_shift (E1 E2 EVs sh s12 : ℝ) (es12 : s12 = (E1 - E2) / (0 - 1) - EVs) :
    (E1 - sh - E2) / (0 - 1) - (EVs + sh) = s12 := by
  subst es12
  ring

/-- At the Fermi level lev = (E1 − E2 − (na − nb)·m)/(q2 − q1) − EVs, two different charge states have equal formation energies, written here without the common bulk energy. The numbers of added atoms may differ between the two states. -/
theorem formation_energies_equal_at_crossing_with_different_atoms (E1 E2 EVs q1 q2 na nb m lev : ℝ) (hne : q2 - q1 ≠ 0)
    (elev : lev = (E1 - E2 - (na - nb) * m) / (q2 - q1) - EVs) :
    E1 - na * m + q1 * (EVs + lev) = E2 - nb * m + q2 * (EVs + lev) := by
  subst elev
  field_simp
  ring

/-- At the lattice coordinate xs, the energy of the positive defect plus the reservoir electron equals the energy of the neutral defect. -/
theorem energy_conserved_at_transfer_coordinate (kap d D ls xs : ℝ) (hkap : 0 < kap) (hd : 0 < d) (hD : 0 < D)
    (els : ls = kap * d ^ 2 / 2) (exs : xs = (ls + D) / (kap * d)) :
    kap * xs ^ 2 / 2 = D + kap * (xs - d) ^ 2 / 2 := by
  subst exs els
  field_simp
  ring

/-- The Boltzmann factor for the lattice energy of the positive state at xs equals exp(−(ls + D)²/(4·ls·th)). -/
theorem boltzmann_factor_for_capture (th kap d D ls xs : ℝ) (hth : 0 < th) (hkap : 0 < kap) (hd : 0 < d) (hD : 0 < D)
    (els : ls = kap * d ^ 2 / 2) (exs : xs = (ls + D) / (kap * d)) :
    exp ((-kap) * xs ^ 2 / (2 * th)) = exp ((-(ls + D) ^ 2) / (4 * ls * th)) := by
  subst exs els
  field_simp
  ring

/-- The Boltzmann factor for the lattice energy of the neutral state at xs, measured from its own minimum, equals exp(−(ls − D)²/(4·ls·th)). -/
theorem boltzmann_factor_for_emission (th kap d D ls xs : ℝ) (hth : 0 < th) (hkap : 0 < kap) (hd : 0 < d) (hD : 0 < D)
    (els : ls = kap * d ^ 2 / 2) (exs : xs = (ls + D) / (kap * d)) :
    exp ((-kap) * (xs - d) ^ 2 / (2 * th)) = exp ((-(ls - D) ^ 2) / (4 * ls * th)) := by
  subst exs els
  field_simp
  ring

end ChargeTransitionLevelsAndElectronTransfer
